import Mathlib

/-!
# Atmospheric decay and fab mass balance of a CF₄-like model gas

A fab cleans its deposition chambers with a CF₄-like model gas X. In the air, X is assumed to be removed at a rate equal to its mass divided by a constant lifetime Tt. In the first theorem, m0 is the mass of a pulse released at time zero and t is the time since release.

In the second theorem, m0 is instead the mass of X fed to the chambers in one year. A fraction Us of this feed is decomposed in the chambers. A recovery unit returns a fraction fr of the chamber outflow to the supply. The rest goes to an abatement unit, which treats a fraction ws of the gas it receives and destroys a fraction es of the treated gas. Gas that is neither decomposed nor recovered is emitted.
-/

open Real

namespace AtmosphericDecayAndFabMassBalance

/-- At any time t > 0, the time derivative of the airborne mass m0·exp(−t/Tt) equals minus that mass divided by the lifetime Tt. -/
theorem exponential_pulse_decay_satisfies_removal_law (t Tt m0 : ℝ) (ht : 0 < t) (hTt : 0 < Tt) (hm0 : 0 < m0) :
    deriv (fun t ↦ m0 * exp ((-t) / Tt)) t = (-m0) * exp ((-t) / Tt) / Tt := by
  have hder : HasDerivAt (fun t ↦ m0 * exp ((-t) / Tt)) _ t :=
    ((hasDerivAt_id' _).fun_neg.div_const Tt).exp.const_mul m0
  rw [hder.deriv]
  ring

/-- The emitted mass of X, the mass decomposed in the chambers and the mass destroyed in the abatement unit add up to the chamber feed m0 minus the recovered mass fr·(1 − Us)·m0. -/
theorem emitted_plus_decomposed_equals_feed_minus_recovered (m0 fr Us ws es : ℝ) (hm0 : 0 < m0) (hfr : 0 < fr) (hUs : 0 < Us) (hws : 0 < ws)
    (hes : 0 < es) :
    (1 - fr) * (1 - Us) * m0 * (1 - ws * es) + Us * m0 + (1 - fr) * (1 - Us) * m0 * ws * es = m0 - fr * (1 - Us) * m0 := by
  ring

end AtmosphericDecayAndFabMassBalance
